import Mathlib

/-!
# The Christoffel–Darboux formula and the Hückel bond orders of butadiene

Monic polynomials obey p₀=1, p₁=x−d₀, pₖ₊₁=(x−dₖ)pₖ−bₖ²pₖ₋₁. Here d0, d1, d2 are diagonal and b1, b2 positive off-diagonal entries of a symmetric tridiagonal matrix; g1, g2, g3 are p₁(x), p₂(x), p₃(x). With h₀=1 and hₖ=b₁²⋯bₖ², the Christoffel–Darboux kernel is Kₙ(x,y)=Σₖ₌₀ⁿ pₖ(x)pₖ(y)/hₖ.

Butadiene's Hückel chain has four non-interacting π electrons on four sites of energy α, with couplings −t, −rt, −t (t,r>0), so dₖ=0, b₁=b₃=1, b₂=r. For this chain p2, p3, p4 are p₂(x), p₃(x), p₄(x). With s=√(4+r²), the zeros of p₄ are x1=(s+r)/2, x2=(s−r)/2, −x2, −x1. The doubly occupied levels α−t·x1 and α−t·x2 have orbitals √w1·(1,x1,x1,1) and √w2·(1,x2,−x2,−1), where w1=1/(2s·x1) and w2=1/(2s·x2). The lowest empty orbital is √w2·(1,−x2,−x2,1). With c(j,μ) the amplitude of orbital μ on site j, orbitals numbered by increasing energy, bond orders are Pⱼₖ=2[c(j,1)c(k,1)+c(j,2)c(k,2)].
-/

open Real

namespace TheChristoffelDarbouxFormulaAndThe

/-- For positive x and y, the Christoffel–Darboux formula holds at n = 2: (x − y)·K₂(x,y) = [p₃(x)p₂(y) − p₂(x)p₃(y)]/h₂, with h₂ = (b1·b2)². -/
theorem christoffel_darboux_degree_two (x y b1 b2 d0 d1 d2 g1 g2 g3 : ℝ) (hx : 0 < x) (hy : 0 < y) (hb1 : 0 < b1) (hb2 : 0 < b2)
    (eg1 : g1 = x - d0) (eg2 : g2 = (x - d1) * g1 - b1 ^ 2)
    (eg3 : g3 = (x - d2) * g2 - b2 ^ 2 * g1) :
    (x - y) * (1 + g1 * (y - d0) / b1 ^ 2 + g2 * ((y - d1) * (y - d0) - b1 ^ 2) / (b1 * b2) ^ 2) = (g3 * ((y - d1) * (y - d0) - b1 ^ 2) - g2 * ((y - d2) * ((y - d1) * (y - d0) - b1 ^ 2) - b2 ^ 2 * (y - d0))) / (b1 * b2) ^ 2 := by
  subst eg3 eg2 eg1
  field_simp
  ring

/-- For positive x, the sum of squares K₂(x,x) equals [p₃′(x)p₂(x) − p₂′(x)p₃(x)]/h₂, where the primes denote derivatives with respect to x. -/
theorem confluent_christoffel_darboux_degree_two (x b1 b2 d0 d1 d2 g1 g2 g3 : ℝ) (hx : 0 < x) (hb1 : 0 < b1) (hb2 : 0 < b2)
    (eg1 : g1 = x - d0) (eg2 : g2 = (x - d1) * g1 - b1 ^ 2)
    (eg3 : g3 = (x - d2) * g2 - b2 ^ 2 * g1) :
    1 + g1 ^ 2 / b1 ^ 2 + g2 ^ 2 / (b1 * b2) ^ 2 = (deriv (fun x ↦ (x - d2) * ((x - d1) * (x - d0) - b1 ^ 2) - b2 ^ 2 * (x - d0)) x * g2 - deriv (fun x ↦ (x - d1) * (x - d0) - b1 ^ 2) x * g3) / (b1 * b2) ^ 2 := by
  subst eg3 eg2 eg1
  have hder1 : HasDerivAt (fun x ↦ (x - d2) * ((x - d1) * (x - d0) - b1 ^ 2) - b2 ^ 2 * (x - d0)) _ x :=
    (((hasDerivAt_id' _).sub_const d2).fun_mul ((((hasDerivAt_id' _).sub_const d1).fun_mul ((hasDerivAt_id' _).sub_const d0)).sub_const (b1 ^ 2))).fun_sub (((hasDerivAt_id' _).sub_const d0).const_mul (b2 ^ 2))
  have hder2 : HasDerivAt (fun x ↦ (x - d1) * (x - d0) - b1 ^ 2) _ x :=
    (((hasDerivAt_id' _).sub_const d1).fun_mul ((hasDerivAt_id' _).sub_const d0)).sub_const (b1 ^ 2)
  rw [hder1.deriv, hder2.deriv]
  field_simp
  ring

/-- For the four-site chain and positive x and y, (x − y)·K₃(x,y) = [p₄(x)p₃(y) − p₃(x)p₄(y)]/r². -/
theorem christoffel_darboux_four_site_chain (x y r p2 p3 p4 : ℝ) (hx : 0 < x) (hy : 0 < y) (hr : 0 < r) (ep2 : p2 = x ^ 2 - 1)
    (ep3 : p3 = x ^ 3 - (1 + r ^ 2) * x) (ep4 : p4 = x ^ 4 - (2 + r ^ 2) * x ^ 2 + 1) :
    (x - y) * (1 + x * y + p2 * (y ^ 2 - 1) / r ^ 2 + p3 * (y ^ 3 - (1 + r ^ 2) * y) / r ^ 2) = (p4 * (y ^ 3 - (1 + r ^ 2) * y) - p3 * (y ^ 4 - (2 + r ^ 2) * y ^ 2 + 1)) / r ^ 2 := by
  subst ep4 ep3 ep2
  field_simp
  ring

/-- For the four-site chain and positive x, the sum of squares r²·K₃(x,x) equals x⁶ − (1 + 2r²)x⁴ + (r⁴ + 3r² − 1)x² + 1 + r². -/
theorem four_site_diagonal_kernel_expansion (x r p2 p3 : ℝ) (hx : 0 < x) (hr : 0 < r) (ep2 : p2 = x ^ 2 - 1)
    (ep3 : p3 = x ^ 3 - (1 + r ^ 2) * x) :
    r ^ 2 * (1 + x ^ 2) + p2 ^ 2 + p3 ^ 2 = x ^ 6 - (1 + 2 * r ^ 2) * x ^ 4 + (r ^ 4 + 3 * r ^ 2 - 1) * x ^ 2 + 1 + r ^ 2 := by
  subst ep3 ep2
  ring

/-- The squared length 2(1 + x2²) of the vector (1, x2, −x2, −1) equals 1/w2, so the highest occupied orbital is normalised. -/
theorem highest_occupied_orbital_normalised (r s x2 w2 : ℝ) (hr : 0 < r) (hne : 2 * s * x2 ≠ 0) (hne1 : w2 ≠ 0)
    (es : s = √(4 + r ^ 2)) (ex2 : x2 = (s - r) / 2) (ew2 : w2 = 1 / (2 * s * x2)) :
    2 * (1 + x2 ^ 2) = 1 / w2 := by
  subst ew2 ex2 es
  grind

/-- The π-electron population of an end site, P₁₁ = 2(w1 + w2), equals 1 for every coupling ratio r > 0. -/
theorem end_site_population_eq_one (r s x1 w1 x2 w2 : ℝ) (hr : 0 < r) (hne : 2 * s * x2 ≠ 0) (es : s = √(4 + r ^ 2))
    (ex1 : x1 = (s + r) / 2) (ew1 : w1 = 1 / (2 * s * x1)) (ex2 : x2 = (s - r) / 2)
    (ew2 : w2 = 1 / (2 * s * x2)) :
    2 * (w1 + w2) = 1 := by
  subst ew2 ex2 ew1 ex1 es
  grind

/-- The order of the end bond, P₁₂ = 2(w1·x1 + w2·x2), equals 2/s. -/
theorem end_bond_order_eq_two_div_s (r s x1 w1 x2 w2 : ℝ) (hr : 0 < r) (hne : 2 * s * x2 ≠ 0) (es : s = √(4 + r ^ 2))
    (ex1 : x1 = (s + r) / 2) (ew1 : w1 = 1 / (2 * s * x1)) (ex2 : x2 = (s - r) / 2)
    (ew2 : w2 = 1 / (2 * s * x2)) :
    2 * (w1 * x1 + w2 * x2) = 2 / s := by
  subst ew2 ex2 ew1 ex1 es
  grind

/-- The order of the central bond, P₂₃ = 2(w1·x1² − w2·x2²), equals r/s. -/
theorem central_bond_order_eq_r_div_s (r s x1 w1 x2 w2 : ℝ) (hr : 0 < r) (hne : 2 * s * x2 ≠ 0) (es : s = √(4 + r ^ 2))
    (ex1 : x1 = (s + r) / 2) (ew1 : w1 = 1 / (2 * s * x1)) (ex2 : x2 = (s - r) / 2)
    (ew2 : w2 = 1 / (2 * s * x2)) :
    2 * (w1 * x1 ^ 2 - w2 * x2 ^ 2) = r / s := by
  subst ew2 ex2 ew1 ex1 es
  field_simp
  ring

/-- The expression 2[c(1,3)c(2,2) − c(1,2)c(2,3)]/(x1 − x2), formed from the highest occupied and lowest empty orbitals on the sites of the end bond, equals 2/(r·s). -/
theorem frontier_orbital_expression_end_bond (r s x2 w2 x1 : ℝ) (hr : 0 < r) (hne : 2 * s * x2 ≠ 0) (hne1 : x1 - x2 ≠ 0)
    (es : s = √(4 + r ^ 2)) (ex2 : x2 = (s - r) / 2) (ew2 : w2 = 1 / (2 * s * x2))
    (ex1 : x1 = (s + r) / 2) :
    2 * w2 * (x2 + x2) / (x1 - x2) = 2 / (r * s) := by
  subst ex1 ew2 ex2 es
  grind

/-- The expression 2[c(2,3)c(3,2) − c(2,2)c(3,3)]/(2·x2), formed from the highest occupied and lowest empty orbitals on the sites of the central bond, equals 1/s. The amplitudes on site 3 are written as c(3,2) = √w2·p₂(x2)/r and c(3,3) = √w2·p₂(−x2)/r. -/
theorem frontier_orbital_expression_central_bond (r s x2 w2 : ℝ) (hr : 0 < r) (hne : 2 * s * x2 ≠ 0) (hne1 : 2 * x2 ≠ 0)
    (es : s = √(4 + r ^ 2)) (ex2 : x2 = (s - r) / 2) (ew2 : w2 = 1 / (2 * s * x2)) :
    2 * w2 * ((-x2) * (x2 ^ 2 - 1) / r - x2 * ((-x2) ^ 2 - 1) / r) / (2 * x2) = 1 / s := by
  subst ew2 ex2 es
  grind

end TheChristoffelDarbouxFormulaAndThe
